import Mathlib

/-!
# Potential drop across the depletion shell of a semiconductor sphere

An n-type semiconductor sphere of radius S has a shell of thickness W beneath its surface that is depleted of electrons. The shell carries the uniform charge density eN_D of fully ionised donors, where e is the elementary charge and N_D the donor density. The interior, up to the radius a = S − W, is neutral. The permittivity εε₀ is uniform, and the compensating charge lies on or outside the surface with spherical symmetry. Gauss's law then gives the potential drop from the centre to a radius r in the shell as eN_D/(6εε₀) · (r − a)²(1 + 2a/r). The theorems concern this drop at the surface, r = S, without its constant prefactors: the first leaves out eN_D/(6εε₀), the second eN_D/(εε₀).
-/

open Real

namespace PotentialDropAcrossTheDepletionShell

/-- At the surface r = S, with the depletion edge at a = S − W, the factor (r − a)²(1 + 2a/r) of the potential drop equals W²(3 − 2W/S). -/
theorem surface_potential_drop_in_terms_of_depletion_depth (W S : ℝ) (hW : 0 < W) (hS : 0 < S) :
    (S - (S - W)) ^ 2 * (1 + 2 * (S - W) / S) = W ^ 2 * (3 - 2 * W / S) := by
  field_simp
  ring

/-- The derivative of the centre-to-surface potential drop, in units of eN_D/(εε₀), with respect to the depletion depth W at fixed sphere radius S is W(1 − W/S). -/
theorem deriv_potential_drop_wrt_depletion_depth (W S : ℝ) (hW : 0 < W) (hS : 0 < S) :
    deriv (fun W ↦ W ^ 2 * (3 - 2 * W / S) / 6) W = W * (1 - W / S) := by
  have hder : HasDerivAt (fun W ↦ W ^ 2 * (3 - 2 * W / S) / 6) _ W :=
    (((hasDerivAt_id' _).fun_pow 2).fun_mul ((((hasDerivAt_id' _).const_mul 2).div_const S).const_sub 3)).div_const 6
  rw [hder.deriv]
  ring

end PotentialDropAcrossTheDepletionShell
